import Mathlib

/-!
# Exponents for electron capture from a two-dimensional gas into a trap

An empty trap in a SiN film captures an electron from the dilute two-dimensional gas at an AlGaN/GaN interface. One classical mode, harmonic with the same curvature before and after capture, couples to the trap charge with relaxation energy sl. The offset sd is the relaxed energy of the filled trap minus that of the empty trap with an electron at the subband edge. The electron energy se is counted upward from this edge. In a band reduced to two levels, the lower lies at the edge and the upper at energy sw above it.

The golden rule with an energy-independent coupling, together with Boltzmann occupation, gives a carrier at se the capture exponent se + (sl + sd − se)²/(4·sl). This is the energy that is divided by kT in the Boltzmann exponent of its contribution to the rate.
-/

open Real

namespace ExponentsForElectronCaptureFromA

/-- The capture exponent of a carrier at energy se equals the offset sd plus the square of the distance of se from sd − sl, divided by 4·sl. -/
theorem capture_exponent_complete_square (sl sd se : ℝ) (hsl : 0 < sl) (hsd : 0 < sd) (hse : 0 < se) :
    se + (sl + sd - se) ^ 2 / (4 * sl) = sd + (se - (sd - sl)) ^ 2 / (4 * sl) := by
  field_simp
  ring

/-- In the two-level band, the capture exponent of the lower level minus that of the upper level is sw·(2(sd − sl) − sw)/(4·sl). -/
theorem lower_minus_upper_level_exponent (sl sd sw : ℝ) (hsl : 0 < sl) (hsd : 0 < sd) (hsw : 0 < sw) :
    (sl + sd) ^ 2 / (4 * sl) - (sw + (sl + sd - sw) ^ 2 / (4 * sl)) = sw * (2 * (sd - sl) - sw) / (4 * sl) := by
  field_simp
  ring

/-- The capture exponent at the band edge, (sl + sd)²/(4·sl), minus the offset sd equals (sd − sl)²/(4·sl). -/
theorem edge_exponent_minus_offset (sl sd : ℝ) (hsl : 0 < sl) (hsd : 0 < sd) :
    (sl + sd) ^ 2 / (4 * sl) - sd = (sd - sl) ^ 2 / (4 * sl) := by
  field_simp
  ring

end ExponentsForElectronCaptureFromA
